import Mathlib

/-!
# Selectively precharged matchline: three steps in inferring the best first segment from search energies

A content-addressable memory word of Ws cells has its matchline cut into a first segment of k cells, always precharged, and a second of Ws − k cells, precharged only if the first matches. Each bit matches the search key independently with probability p. Moving one cell into the first segment changes the mean number of precharged cells by 1 − h(p), where h(p) = pᵏ[Ws − k − (Ws − k − 1)p] and dh/dp = pᵏ⁻¹[k(Ws − k) − (k + 1)(Ws − k − 1)p]. Both k and Ws are treated as real. Precharging a cell of capacitance c from ground to the supply voltage Vs costs the energy ea = c·Vs², so c = ea/Vs². For biased data, stored bits and key bits are independent, each equal to 1 with probability 1/2 + bs.
-/

open Real

namespace SelectivelyPrechargedMatchlineThreeStepsIn

/-- At match probability p = 1, the bracket k(Ws − k) − (k + 1)(Ws − k − 1)p in dh/dp equals 2k + 1 − Ws. -/
theorem step_derivative_bracket_at_certain_match (k Ws : ℝ) (hk : 0 < k) (hWs : 0 < Ws) :
    k * (Ws - k) - (k + 1) * (Ws - k - 1) = 2 * k + 1 - Ws := by
  ring

/-- At fixed energy ea per precharged cell, the supply voltage Vs times the derivative of ln c with respect to Vs equals −2, where c = ea/Vs² is the inferred cell capacitance. -/
theorem log_sensitivity_of_capacitance_to_voltage_eq_neg_two (Vs ea : ℝ) (hVs : 0 < Vs) (hea : 0 < ea) :
    Vs * deriv (fun Vs ↦ log (ea / Vs ^ 2)) Vs = -2 := by
  have hder : HasDerivAt (fun Vs ↦ log (ea / Vs ^ 2)) _ Vs :=
    ((hasDerivAt_const _ ea).fun_div ((hasDerivAt_id' _).fun_pow 2) (by positivity)).log (by positivity)
  rw [hder.deriv]
  field_simp
  ring

/-- For a bias bs > 0, the probability (1/2 + bs)² + (1/2 − bs)² that a stored bit and a key bit are both 1 or both 0 equals 1/2 + 2·bs². -/
theorem match_probability_of_biased_bits (bs : ℝ) (hbs : 0 < bs) :
    (1 / 2 + bs) ^ 2 + (1 / 2 - bs) ^ 2 = 1 / 2 + 2 * bs ^ 2 := by
  ring

end SelectivelyPrechargedMatchlineThreeStepsIn
